import Mathlib

/-!
# Condensing trichlorosilane out of hydrogen

A gas of hydrogen and trichlorosilane passes through a condenser at constant total pressure p. The gas is an ideal mixture, nothing reacts, and the condensate is pure liquid trichlorosilane whose molar volume is set to zero. A parcel of gas contains car moles of hydrogen and v moles of trichlorosilane vapour, so the partial pressure of the vapour is v·p/(v + car). The saturation pressure of trichlorosilane at the lowest temperature in the condenser is s, and y is the mole fraction of trichlorosilane in the feed. The recovery is the fraction of the trichlorosilane fed, in moles, that ends up as liquid. When y·p > s, its maximum is 1 − ((1 − y)/y)·s/(p − s), reached when the outlet gas is saturated.
-/

open Real

namespace CondensingTrichlorosilaneOutOfHydrogen

/-- The derivative of the Gibbs energy of gas and liquid, divided by the gas constant and the temperature and taken up to terms constant in v, with respect to the amount of vapour v is the logarithm of the ratio of the vapour's partial pressure to its saturation pressure. -/
theorem deriv_gibbs_energy_wrt_vapour_amount (v car p s : ℝ) (hv : 0 < v) (hcar : 0 < car) (hp : 0 < p) (hs : 0 < s) :
    deriv (fun v ↦ v * log (v * p / ((v + car) * s)) + car * log (car * p / (v + car))) v = log (v * p / ((v + car) * s)) := by
  have hder : HasDerivAt (fun v ↦ v * log (v * p / ((v + car) * s)) + car * log (car * p / (v + car))) _ v :=
    ((hasDerivAt_id' _).fun_mul ((((hasDerivAt_id' _).mul_const p).fun_div (((hasDerivAt_id' _).add_const car).mul_const s) (by positivity)).log (by positivity))).fun_add ((((hasDerivAt_const _ (car * p)).fun_div ((hasDerivAt_id' _).add_const car) (by positivity)).log (by positivity)).const_mul car)
  rw [hder.deriv]
  field_simp
  ring

/-- If the gas holds car·s/(p − s) moles of trichlorosilane vapour, the partial pressure of the vapour equals the saturation pressure. -/
theorem partial_pressure_eq_saturation_pressure (car p s : ℝ) (hcar : 0 < car) (hp : 0 < p) (hs : 0 < s)
    (hne : car * s / (p - s) + car ≠ 0) (hne1 : p - s ≠ 0) :
    car * s / (p - s) * p / (car * s / (p - s) + car) = s := by
  grind

/-- The maximum recovery equals 1 − s/(y·p), the estimate that compares outlet and inlet mole fractions as if the total flow were unchanged, divided by 1 − s/p. -/
theorem recovery_eq_mole_fraction_estimate_div (p s y : ℝ) (hp : 0 < p) (hs : 0 < s) (hy : 0 < y) (hne : p - s ≠ 0)
    (hne1 : 1 - s / p ≠ 0) :
    1 - (1 - y) / y * s / (p - s) = (1 - s / (y * p)) / (1 - s / p) := by
  field_simp
  ring

/-- The derivative of the maximum-recovery formula with respect to the saturation pressure s, at fixed total pressure and feed composition, is −((1 − y)/y)·p/(p − s)². -/
theorem deriv_recovery_wrt_saturation_pressure (p s y : ℝ) (hp : 0 < p) (hs : 0 < s) (hy : 0 < y) (hne : p - s ≠ 0)
    (hne1 : (p - s) ^ 2 ≠ 0) :
    deriv (fun s ↦ 1 - (1 - y) / y * s / (p - s)) s = (-(1 - y)) / y * p / (p - s) ^ 2 := by
  have hder : HasDerivAt (fun s ↦ 1 - (1 - y) / y * s / (p - s)) _ s :=
    (((hasDerivAt_id' _).const_mul ((1 - y) / y)).fun_div ((hasDerivAt_id' _).const_sub p) hne).const_sub 1
  rw [hder.deriv]
  ring

end CondensingTrichlorosilaneOutOfHydrogen
